import Mathlib

/-!
# Energy relations for a fast electron that loses energy in a solid

A fast electron passes through a solid such as silicon and gives up part of its energy. It is treated as a free relativistic particle before and after the loss. The kinetic energy before the loss is tt, the rest energy mc² is mm (m is the rest mass and c the speed of light), and the energy loss is xx. All three are energies in the same unit and are taken as positive. The total energy is tt + mm before the loss and tt + mm − xx after it. Before the loss, the Lorentz factor is γ = 1 + tt/mm, and the speed v satisfies v²/c² = 1 − 1/γ².
-/

open Real

namespace EnergyRelationsForAFastElectron

/-- The square of the electron's total energy before the loss, minus the square of its total energy after the loss, equals the energy loss times the difference between twice the initial total energy and the loss. -/
theorem total_energy_sq_sub_sq_after_loss (tt mm xx : ℝ) (htt : 0 < tt) (hmm : 0 < mm) (hxx : 0 < xx) :
    (tt + mm) ^ 2 - (tt + mm - xx) ^ 2 = xx * (2 * (tt + mm) - xx) := by
  ring

/-- The product γmv² for the electron before the loss, written with γ = 1 + T/(mc²) and v² = c²(1 − 1/γ²), equals T(T + 2mc²)/(T + mc²), where T is the kinetic energy tt and mc² the rest energy mm. -/
theorem gamma_mass_speed_sq_eq_kinetic_energy_form (tt mm : ℝ) (htt : 0 < tt) (hmm : 0 < mm) :
    mm * (1 + tt / mm) * (1 - 1 / (1 + tt / mm) ^ 2) = tt * (tt + 2 * mm) / (tt + mm) := by
  field_simp
  ring

end EnergyRelationsForAFastElectron
